import Mathlib

/-!
# Carbon 2p shell: ionisation energy and electron affinity of a quadratic energy, and the radial density

A model carbon atom has a frozen core and a spherical 2p shell with continuous occupation n, neutral at n = 2. To second order in Δn = n − 2, its energy relative to the neutral atom is es·Δn + us·Δn²/2. Here es = dE/dn is the 2p level and us = d²E/dn² is the Hubbard parameter, taken positive; both are evaluated at n = 2. The ionisation energy is E(1) − E(2), and the electron affinity is E(2) − E(3).

The 2p orbitals share a radial function proportional to r·exp(−ζr/a₀), where r is the distance from the nucleus, ζ the orbital exponent and a₀ the Bohr radius. With the dimensionless radius x = ζr/a₀, the density per electron is x²·exp(−2x)/(3π) in units of (ζ/a₀)³. Prad is the radial probability density per unit x.
-/

open Real

namespace CarbonPShellIonisationEnergyAnd

/-- For the quadratic energy, the ionisation energy, which is the energy at Δn = −1 minus that at Δn = 0, equals −es + us/2. -/
theorem ionisation_energy_of_quadratic_energy (us es : ℝ) (hus : 0 < us) :
    es * (-1) + us * (-1) ^ 2 / 2 - (es * 0 + us * 0 ^ 2 / 2) = (-es) + us / 2 := by
  ring

/-- For the quadratic energy, the electron affinity, which is the energy at Δn = 0 minus that at Δn = 1, equals −es − us/2. -/
theorem electron_affinity_of_quadratic_energy (us es : ℝ) (hus : 0 < us) :
    es * 0 + us * 0 ^ 2 / 2 - (es * 1 + us * 1 ^ 2 / 2) = (-es) - us / 2 := by
  ring

/-- For x > 0, the 2p density per electron x²·exp(−2x)/(3π), multiplied by the spherical area factor 4πx², equals the radial probability density Prad = (4/3)·x⁴·exp(−2x). -/
theorem radial_probability_density_of_2p_shell (x Prad : ℝ) (hx : 0 < x) (ePrad : Prad = 4 * x ^ 4 * exp ((-2) * x) / 3) :
    4 * π * x ^ 2 * (x ^ 2 * exp ((-2) * x) / (3 * π)) = Prad := by
  subst ePrad
  field_simp

end CarbonPShellIonisationEnergyAnd
